import Mathlib

/-!
# Gaussian density fitting in an attenuated Coulomb metric: sensitivity derivatives

A normalised Gaussian density ∝ exp(−r²/a²) is fitted by c times a concentric normalised auxiliary Gaussian ∝ exp(−r²/b²), in the metric with kernel erfc(wr)/r and attenuation parameter w > 0. The dimensionless variables are x = (a² + b²)/(2b²) and y = 1/(2b²w²).

The following formulas are taken as given. The fit coefficient is c = (1/√x − 1/√(x + y))/(1 − 1/√(1 + y)). With jj the Coulomb interaction energy of two coincident auxiliary Gaussians, the plain fitted on-site Coulomb energy is p = c²·jj and the robust one is q = (2c/√x − c²)·jj. Inverting these gives x = 4·p·jj/(p + q)².

The theorems compute partial derivatives used to propagate errors in p and q to the inferred a and w. Here log is the natural logarithm.
-/

open Real

namespace GaussianDensityFittingInAnAttenuated

/-- For positive x and y, with D = 1 − 1/√(1 + y) nonzero, the derivative of the fit coefficient c with respect to the width variable x at fixed y is −(1/(√x)³ − 1/(√(x + y))³)/(2D). -/
theorem fit_coefficient_deriv_width_variable (x y : ℝ) (hx : 0 < x) (hy : 0 < y) (hne : 1 - 1 / √(1 + y) ≠ 0)
    (hne1 : 2 * (1 - 1 / √(1 + y)) ≠ 0) :
    deriv (fun x ↦ (1 / √x - 1 / √(x + y)) / (1 - 1 / √(1 + y))) x = (-(1 / (√x) ^ 3 - 1 / (√(x + y)) ^ 3)) / (2 * (1 - 1 / √(1 + y))) := by
  have hder : HasDerivAt (fun x ↦ (1 / √x - 1 / √(x + y)) / (1 - 1 / √(1 + y))) _ x :=
    (((hasDerivAt_const _ 1).fun_div ((hasDerivAt_id' _).sqrt (by positivity)) (by positivity)).fun_sub ((hasDerivAt_const _ 1).fun_div (((hasDerivAt_id' _).add_const y).sqrt (by positivity)) (by positivity))).div_const (1 - 1 / √(1 + y))
  rw [hder.deriv]
  field_simp
  ring

/-- For positive p, q and jj, the logarithmic sensitivity of the inferred x = 4·p·jj/(p + q)² to the plain energy p, at fixed q and jj, is p·∂(log x)/∂p = 2q/(p + q) − 1. -/
theorem inferred_width_variable_log_sensitivity_to_plain_energy (p q jj : ℝ) (hp : 0 < p) (hq : 0 < q) (hjj : 0 < jj) :
    p * deriv (fun p ↦ log (4 * p * jj / (p + q) ^ 2)) p = 2 * q / (p + q) - 1 := by
  have hder : HasDerivAt (fun p ↦ log (4 * p * jj / (p + q) ^ 2)) _ p :=
    ((((hasDerivAt_id' _).const_mul 4).mul_const jj).fun_div (((hasDerivAt_id' _).add_const q).fun_pow 2) (by positivity)).log (by positivity)
  rw [hder.deriv]
  field_simp
  ring

/-- For positive p, q and jj, the logarithmic sensitivity of the inferred x = 4·p·jj/(p + q)² to the robust energy q, at fixed p and jj, is q·∂(log x)/∂q = −2q/(p + q). -/
theorem inferred_width_variable_log_sensitivity_to_robust_energy (p q jj : ℝ) (hp : 0 < p) (hq : 0 < q) (hjj : 0 < jj) :
    q * deriv (fun q ↦ log (4 * p * jj / (p + q) ^ 2)) q = (-2) * q / (p + q) := by
  have hder : HasDerivAt (fun q ↦ log (4 * p * jj / (p + q) ^ 2)) _ q :=
    ((hasDerivAt_const _ (4 * p * jj)).fun_div (((hasDerivAt_id' _).const_add p).fun_pow 2) (by positivity)).log (by positivity)
  rw [hder.deriv]
  field_simp
  ring

end GaussianDensityFittingInAnAttenuated
